import Mathlib

/-!
# Thermal stability of a reverse-biased Schottky diode

A Schottky diode blocks a constant reverse voltage and is heated only by its thermionic leakage current. Its junction has a uniform absolute temperature t and loses heat through a constant thermal resistance to surroundings at absolute temperature s. The symbol w is the effective barrier energy divided by the Boltzmann constant, and is itself a temperature. It doesn't depend on t. The leakage power is a constant positive prefactor times t² exp(−w/t).

In a steady state, the heat produced equals the heat removed. The loop gain is the thermal resistance times the derivative of the leakage power with respect to t. At a steady state with t > s it equals (t − s)(w + 2t)/t², and small temperature disturbances decay if it is below 1.
-/

open Real

namespace ThermalStabilityOfAReverseBiased

/-- The logarithm of the leakage power's temperature factor t² exp(−w/t) has the derivative (w + 2t)/t² with respect to the junction temperature t. -/
theorem log_deriv_leakage_temperature_factor (t w : ℝ) (ht : 0 < t) (hw : 0 < w) :
    deriv (fun t ↦ log (t ^ 2 * exp ((-w) / t))) t = (w + 2 * t) / t ^ 2 := by
  have hder : HasDerivAt (fun t ↦ log (t ^ 2 * exp ((-w) / t))) _ t :=
    (((hasDerivAt_id' _).fun_pow 2).fun_mul ((hasDerivAt_const _ (-w)).fun_div (hasDerivAt_id' _) (by positivity)).exp).log (by positivity)
  rw [hder.deriv]
  field_simp
  ring

/-- The numerator of the loop gain minus its denominator, (t − s)(w + 2t) − t², equals a quadratic in the temperature rise t − s, namely (t − s)² + w(t − s) − s². -/
theorem loop_gain_condition_as_quadratic_in_rise (t s w : ℝ) (ht : 0 < t) (hs : 0 < s) (hw : 0 < w) :
    (t - s) * (w + 2 * t) - t ^ 2 = (t - s) ^ 2 + w * (t - s) - s ^ 2 := by
  ring

end ThermalStabilityOfAReverseBiased
